import Mathlib

/-!
# Ballistic deficit of a CR-RC shaper for a rectangular detector current

A detector delivers a rectangular current of duration T to an ideal integrating preamplifier and a CR-RC shaper with two non-loading stages of time constant τ. The chain is linear and time-invariant. The variable u = t/τ is the scaled time, and x = T/τ is the scaled collection time. The response to an instantaneous charge, normalised to unit peak, is h(u) = u·exp(1 − u) for u ≥ 0. The output is the mean of h over a window of length x, and is largest when h is equal at both ends. The ballistic deficit δ, the fractional loss of peak height, then satisfies ln(1 − δ) = ln(sinh(b)/b) + 1 − b·coth(b), with b = x/2. The theorems check calculus and algebra steps; the series expansions are taken as given.
-/

open Real

namespace BallisticDeficitOfACrRc

/-- For u > 0, the derivative of the normalised response u·exp(1 − u) with respect to the scaled time u is (1 − u)·exp(1 − u). -/
theorem shaper_response_derivative (u : ℝ) (hu : 0 < u) :
    deriv (fun u ↦ u * exp (1 - u)) u = (1 - u) * exp (1 - u) := by
  have hder : HasDerivAt (fun u ↦ u * exp (1 - u)) _ u :=
    (hasDerivAt_id' _).fun_mul ((hasDerivAt_id' _).const_sub 1).exp
  rw [hder.deriv]
  ring

/-- For a window of length x > 0 that starts at a = x/(exp(x) − 1), one has a·exp(−a) = (a + x)·exp(−a − x). The shaper response thus has equal values at the two ends of this window. -/
theorem response_equal_at_window_ends (x : ℝ) (hx : 0 < x) (hne : exp x - 1 ≠ 0) :
    x / (exp x - 1) * exp (-(x / (exp x - 1))) = (x / (exp x - 1) + x) * exp ((-(x / (exp x - 1))) - x) := by
  simp only [Real.exp_add, Real.exp_sub, Real.exp_neg]
  field_simp
  ring

/-- For u > 0, the function −(1 + u)·exp(1 − u) is an antiderivative of the normalised response u·exp(1 − u). -/
theorem shaper_response_antiderivative (u : ℝ) (hu : 0 < u) :
    deriv (fun u ↦ (-(1 + u)) * exp (1 - u)) u = u * exp (1 - u) := by
  have hder : HasDerivAt (fun u ↦ (-(1 + u)) * exp (1 - u)) _ u :=
    ((hasDerivAt_id' _).const_add 1).fun_neg.fun_mul ((hasDerivAt_id' _).const_sub 1).exp
  rw [hder.deriv]
  ring

/-- With b = x/2, the fourth-order polynomials b²/6 − b⁴/180 and −b²/3 + b⁴/45, which stand for ln(sinh(b)/b) and 1 − b·coth(b) in ln(1 − δ), add up to −x²/24 + x⁴/960. -/
theorem sum_of_truncated_series_for_log_peak_height (x : ℝ) (hx : 0 < x) :
    (x / 2) ^ 2 / 6 - (x / 2) ^ 4 / 180 - (x / 2) ^ 2 / 3 + (x / 2) ^ 4 / 45 = (-x ^ 2) / 24 + x ^ 4 / 960 := by
  ring

/-- The fourth-order expression for the ballistic deficit, (x²/24)(1 − 11x²/240), equals the second-order term x²/24 minus 11x⁴/5760. -/
theorem fourth_order_deficit_expression_expanded (x : ℝ) (hx : 0 < x) :
    x ^ 2 / 24 * (1 - 11 * x ^ 2 / 240) = x ^ 2 / 24 - 11 * x ^ 4 / 5760 := by
  ring

end BallisticDeficitOfACrRc
